import Mathlib

/-!
# Defect occupation in a cubic crystal cell under pressure and biaxial tension

A linearly elastic cubic cell has one defect site and exchanges atoms with a free surface normal to z. Its normal strains are e1, e2, e3, with sum tht; c11 and c12 are elastic constants and Bs is the bulk modulus.

The defect relaxes isotropically, with relaxation volume Vr. The exchanged atom, of volume Om, shifts only the surface height; s is −1 for an interstitial and +1 for a vacancy. Ef is the defect's free energy at zero load, and kt is Boltzmann's constant times temperature.

The occupation probability is taken as 1/(1 + exp(ΔG/kt)). It is called Cps under hydrostatic pressure p, where ΔG = Ef + p·(Vr + s·Om), and Cts under in-plane biaxial tension sg, where ΔG = Ef − 2·Vr·sg/3.
-/

open Real

namespace DefectOccupationInACubicCrystal

/-- The elastic energy per reference volume of a cubic crystal under normal strains splits into a volumetric part with the bulk modulus and a deviatoric part with c11 − c12. -/
theorem elastic_energy_density_eq_volumetric_add_deviatoric (e1 e2 e3 c11 c12 Bs tht : ℝ) (hc11 : 0 < c11) (hc12 : 0 < c12)
    (eBs : Bs = (c11 + 2 * c12) / 3) (etht : tht = e1 + e2 + e3) :
    (c11 * (e1 ^ 2 + e2 ^ 2 + e3 ^ 2) + 2 * c12 * (e1 * e2 + e2 * e3 + e3 * e1)) / 2 = (Bs * tht ^ 2 + (c11 - c12) * ((e1 - tht / 3) ^ 2 + (e2 - tht / 3) ^ 2 + (e3 - tht / 3) ^ 2)) / 2 := by
  subst etht eBs
  ring

/-- Under hydrostatic pressure, −kt times the derivative of the logarithm of the occupation probability with respect to p equals (1 − Cps)·(Vr + s·Om). -/
theorem pressure_derivative_of_log_defect_occupation (s kt Om Ef Vr p Cps : ℝ) (hkt : 0 < kt) (hOm : 0 < Om) (hEf : 0 < Ef) (hVr : 0 < Vr)
    (hp : 0 < p) (eCps : Cps = 1 / (1 + exp ((Ef + p * (Vr + s * Om)) / kt))) :
    (-kt) * deriv (fun p ↦ log (1 / (1 + exp ((Ef + p * (Vr + s * Om)) / kt)))) p = (1 - Cps) * (Vr + s * Om) := by
  subst eCps
  have hder : HasDerivAt (fun p ↦ log (1 / (1 + exp ((Ef + p * (Vr + s * Om)) / kt)))) _ p :=
    ((hasDerivAt_const _ 1).fun_div (((((hasDerivAt_id' _).mul_const (Vr + s * Om)).const_add Ef).div_const kt).exp.const_add 1) (by positivity)).log (by positivity)
  rw [hder.deriv]
  field_simp
  ring

/-- Under in-plane biaxial tension, kt times the derivative of the logarithm of the occupation probability with respect to sg equals two thirds of Vr times (1 − Cts). -/
theorem biaxial_tension_derivative_of_log_defect_occupation (kt Ef Vr sg Cts : ℝ) (hkt : 0 < kt) (hEf : 0 < Ef) (hVr : 0 < Vr) (hsg : 0 < sg)
    (eCts : Cts = 1 / (1 + exp ((Ef - 2 * Vr * sg / 3) / kt))) :
    kt * deriv (fun sg ↦ log (1 / (1 + exp ((Ef - 2 * Vr * sg / 3) / kt)))) sg = (1 - Cts) * 2 * Vr / 3 := by
  subst eCts
  have hder : HasDerivAt (fun sg ↦ log (1 / (1 + exp ((Ef - 2 * Vr * sg / 3) / kt)))) _ sg :=
    ((hasDerivAt_const _ 1).fun_div ((((((hasDerivAt_id' _).const_mul (2 * Vr)).div_const 3).const_sub Ef).div_const kt).exp.const_add 1) (by positivity)).log (by positivity)
  rw [hder.deriv]
  field_simp
  ring

end DefectOccupationInACubicCrystal
